import Mathlib

/-!
# Nucleation barrier of a cap-shaped electrochemical nucleus

A metal nucleus shaped like a spherical cap forms from ions on a flat, rigid electrode. Its tension g against the electrolyte is isotropic and independent of size. An atom has volume v and lowers the free energy by m on joining the bulk metal. The nucleation barrier is 16πg³v²p/(3m²), where p = (2 + cos q)(1 − cos q)²/4 is the shape factor and q the contact angle; u is the cosine of this angle. The substrate–electrolyte tension minus the substrate–nucleus tension is w, and Young's law sets the cosine to w/g. In the whole-atom estimate, x is m/A, where A·N^(2/3) is the surface cost of N atoms. In the expansion near complete wetting, x is instead g − w.
-/

open Real

namespace NucleationBarrierOfACapShaped

/-- The negative derivative of the barrier with respect to the driving energy m, at fixed tension, atomic volume and shape factor, is 32πg³v²p/(3m³). This is the number of atoms in the critical nucleus. -/
theorem neg_deriv_barrier_eq_critical_atom_number (g m p v : ℝ) (hg : 0 < g) (hm : 0 < m) (hp : 0 < p) (hv : 0 < v) :
    -deriv (fun m ↦ 16 * π * g ^ 3 * v ^ 2 * p / (3 * m ^ 2)) m = 32 * π * g ^ 3 * v ^ 2 * p / (3 * m ^ 3) := by
  have hder : HasDerivAt (fun m ↦ 16 * π * g ^ 3 * v ^ 2 * p / (3 * m ^ 2)) _ m :=
    (hasDerivAt_const _ (16 * π * g ^ 3 * v ^ 2 * p)).fun_div (((hasDerivAt_id' _).fun_pow 2).const_mul 3) (by positivity)
  rw [hder.deriv]
  field_simp
  ring

/-- The shape factors for the contact angles q and π − q add up to 1. -/
theorem shape_factor_add_supplementary_angle (q : ℝ) (hq : 0 < q) :
    (2 + cos q) * (1 - cos q) ^ 2 / 4 + (2 + cos (π - q)) * (1 - cos (π - q)) ^ 2 / 4 = 1 := by
  simp
  ring

/-- For a critical atom number N* = 8/(27x³), the leading-order bound 1/(12N*²) on the relative lowering of the barrier by whole atoms equals 243x⁶/256. -/
theorem relative_discreteness_bound_eq_sixth_power (x : ℝ) (hx : 0 < x) :
    1 / (12 * (8 / (27 * x ^ 3)) ^ 2) = 243 * x ^ 6 / 256 := by
  field_simp
  ring

/-- With w/g as the cosine of the contact angle, the barrier multiplied by (m/v)² equals 4π(2g + w)(g − w)²/3. -/
theorem barrier_factor_with_young_law (g w : ℝ) (hg : 0 < g) (hw : 0 < w) :
    16 * π * g ^ 3 / 3 * (2 + w / g) * (1 - w / g) ^ 2 / 4 = 4 * π * (2 * g + w) * (g - w) ^ 2 / 3 := by
  field_simp
  ring

/-- The denominator (2 + u)(1 − u) of the barrier's local exponent in the tension at fixed w, 6/((2 + u)(1 − u)), equals 9/4 − (u + 1/2)². -/
theorem tension_exponent_denominator_complete_square (u : ℝ) (hu : 0 < u) :
    (2 + u) * (1 - u) = 9 / 4 - (u + 1 / 2) ^ 2 := by
  ring

/-- With the tension written as w + x, the barrier multiplied by (m/v)² equals 4πwx² times the correction factor 1 + 2x/(3w). -/
theorem barrier_factor_in_excess_tension (x w : ℝ) (hx : 0 < x) (hw : 0 < w) :
    4 * π * (2 * (w + x) + w) * x ^ 2 / 3 = 4 * π * w * x ^ 2 * (1 + 2 * x / (3 * w)) := by
  field_simp
  ring

/-- The tension-dependent factor (2g + w)(g − w)² of the barrier equals its hemisphere value 2g³ times 1 − 3w/(2g) + w³/(2g³). -/
theorem tension_factor_in_ratio_to_hemisphere (g w : ℝ) (hg : 0 < g) (hw : 0 < w) :
    (2 * g + w) * (g - w) ^ 2 = 2 * g ^ 3 * (1 - 3 * w / (2 * g) + w ^ 3 / (2 * g ^ 3)) := by
  field_simp
  ring

end NucleationBarrierOfACapShaped
